import Mathlib

/-!
# Water-assisted debonding of a film: wet work of adhesion and float-off

A film adheres to a flat, rigid substrate. Water of surface tension gl has contact angles tf on the film and ts on the substrate (radians), both obeying Young's law. The film–vapour, substrate–vapour and film–substrate free energies per area are gfv, gsv and gfs; immersion leaves the last unchanged. The dry work of adhesion is W_dry = gfv + gsv − gfs; W_wet is its counterpart under water. In the derivative theorem alone, gfs stands in place of the constant W_dry.

In float-off, the substrate enters a bath at inclination ph, and the detached, weightless film floats with its upper face dry. The film is linearly elastic, with stretching stiffness Kk (modulus times thickness) and strain ε. Per unit width and unit advance of the front, the free energy changes by W_wet + Kk·ε²/2 − gl·(1 + ε − cos ph).
-/

open Real

namespace WaterAssistedDebondingOfAFilm

/-- With the film–water and substrate–water energies written by Young's law as gfv − gl·cos tf and gsv − gl·cos ts, the wet work of adhesion equals the dry work gfv + gsv − gfs minus gl·(cos tf + cos ts). -/
theorem wet_adhesion_eq_dry_adhesion_sub_wetting_term (tf ts gfv gsv gfs gl : ℝ) (htf : 0 < tf) (hts : 0 < ts) (hgfv : 0 < gfv)
    (hgsv : 0 < gsv) (hgfs : 0 < gfs) (hgl : 0 < gl) :
    gfv - gl * cos tf + (gsv - gl * cos ts) - gfs = gfv + gsv - gfs - gl * (cos tf + cos ts) := by
  ring

/-- At fixed dry work of adhesion (here gfs), surface tension and substrate angle, the derivative of the wet work of adhesion with respect to the film's contact angle tf is gl·sin tf. -/
theorem deriv_wet_adhesion_wrt_film_angle (tf ts gfs gl : ℝ) (htf : 0 < tf) (hts : 0 < ts) (hgfs : 0 < gfs) (hgl : 0 < gl) :
    deriv (fun tf ↦ gfs - gl * (cos tf + cos ts)) tf = gl * sin tf := by
  have hder : HasDerivAt (fun tf ↦ gfs - gl * (cos tf + cos ts)) _ tf :=
    (((hasDerivAt_id' _).cos.add_const (cos ts)).const_mul gl).const_sub gfs
  rw [hder.deriv]
  ring

/-- At the strain ε = gl/Kk, the elastic and bath-surface terms of the float-off free energy change, Kk·ε²/2 − gl·(1 + ε − cos ph), equal −gl·(1 − cos ph + gl/(2·Kk)). -/
theorem float_off_energy_terms_at_strain_tension_over_stiffness (gl Kk ph : ℝ) (hgl : 0 < gl) (hKk : 0 < Kk) (hph : 0 < ph) :
    Kk * (gl / Kk) ^ 2 / 2 - gl * (1 + gl / Kk - cos ph) = (-gl) * (1 - cos ph + gl / (2 * Kk)) := by
  field_simp
  ring

end WaterAssistedDebondingOfAFilm
